import Mathlib

/-!
# View factor from floor to opening of a round hole

Atoms enter a round hole with vertical walls and fly straight without collisions, with the same intensity in all downward directions across the opening. Two surface elements a distance s apart exchange atoms with the kernel cos θ₁ cos θ₂ / s², where θ₁, θ₂ are measured from their normals.

For the floor-averaged view factor, floor and opening are replaced by caps of the sphere of radius rho through both rims. Two points on it subtend the angle t at its centre, so s² = 2 rho² (1 − cos t) and s cos θ₁ = s cos θ₂ = rho (1 − cos t).

For the local view factor, b is the hole's depth, r the floor point's distance from the axis, and u the squared distance of an opening point from the axis. Write Q(u) = (u + b² − r²)² + 4b²r².
-/

open Real

namespace ViewFactorFromFloorToOpening

/-- For two distinct points on a sphere, the kernel, written as the squared projection rho (1 − cos t) of their chord on a radius divided by the fourth power of the chord length, equals 1/(4 rho²), whatever the angle t. -/
theorem kernel_on_sphere_is_constant (t rho : ℝ) (ht : 0 < t) (hrho : 0 < rho) (hne : (2 * rho ^ 2 * (1 - cos t)) ^ 2 ≠ 0) :
    (rho * (1 - cos t)) ^ 2 / (2 * rho ^ 2 * (1 - cos t)) ^ 2 = 1 / (4 * rho ^ 2) := by
  grind

/-- The radicand (u + b² + r²)² − 4r²u in the local view factor of the hole equals the sum of squares Q(u) = (u + b² − r²)² + 4b²r². -/
theorem radicand_eq_sum_of_squares (u r b : ℝ) (hu : 0 < u) (hr : 0 < r) (hb : 0 < b) :
    (u + b ^ 2 + r ^ 2) ^ 2 - 4 * r ^ 2 * u = (u + b ^ 2 - r ^ 2) ^ 2 + 4 * b ^ 2 * r ^ 2 := by
  ring

/-- For positive u, r and b, the derivative of (u − b² − r²)/(2√Q(u)) with respect to u is b²(u + b² + r²)/(√Q(u))³, the integrand of the local view factor of the hole. -/
theorem antiderivative_of_local_view_factor_integrand (u r b : ℝ) (hu : 0 < u) (hr : 0 < r) (hb : 0 < b)
    (hne : 2 * √((u + b ^ 2 - r ^ 2) ^ 2 + 4 * b ^ 2 * r ^ 2) ≠ 0)
    (hne1 : (√((u + b ^ 2 - r ^ 2) ^ 2 + 4 * b ^ 2 * r ^ 2)) ^ 3 ≠ 0) :
    deriv (fun u ↦ (u - b ^ 2 - r ^ 2) / (2 * √((u + b ^ 2 - r ^ 2) ^ 2 + 4 * b ^ 2 * r ^ 2))) u = b ^ 2 * (u + b ^ 2 + r ^ 2) / (√((u + b ^ 2 - r ^ 2) ^ 2 + 4 * b ^ 2 * r ^ 2)) ^ 3 := by
  have hder : HasDerivAt (fun u ↦ (u - b ^ 2 - r ^ 2) / (2 * √((u + b ^ 2 - r ^ 2) ^ 2 + 4 * b ^ 2 * r ^ 2))) _ u :=
    (((hasDerivAt_id' _).sub_const (b ^ 2)).sub_const (r ^ 2)).fun_div (((((((hasDerivAt_id' _).add_const (b ^ 2)).sub_const (r ^ 2)).fun_pow 2).add_const (4 * b ^ 2 * r ^ 2)).sqrt (by positivity)).const_mul 2) hne
  rw [hder.deriv]
  field_simp
  rw [Real.sq_sqrt (by positivity)]
  ring

end ViewFactorFromFloorToOpening
